import Mathlib

/-!
# Thermal feedback of reverse leakage in a metal–semiconductor rectifier

A reverse-biased metal–semiconductor rectifier is heated by its own leakage at constant reverse voltage. The leakage is thermionic emission of electrons from the metal over the barrier, with the counterflow neglected, and is proportional to T² exp(−B/T). Heat leaves through a constant thermal resistance to the surroundings.

T is the absolute temperature of the junction, U the absolute ambient temperature, and B the barrier energy divided by the Boltzmann constant k. The load is the product of thermal resistance, reverse voltage and the constant prefactor of the leakage current. In a steady state it equals (T − U) exp(B/T)/T².

The barrier is independent of temperature, except where a appears: there the barrier energy divided by k is B − a·T, with a dimensionless constant a, and B is its value extrapolated linearly to T = 0.
-/

open Real

namespace ThermalFeedbackOfReverseLeakageIn

/-- The logarithm of the leakage's temperature factor T² exp(−B/T) has the temperature derivative 2/T + B/T². -/
theorem log_derivative_of_leakage (T B : ℝ) (hT : 0 < T) (hB : 0 < B) :
    deriv (fun T ↦ log (T ^ 2 * exp ((-B) / T))) T = 2 / T + B / T ^ 2 := by
  have hder : HasDerivAt (fun T ↦ log (T ^ 2 * exp ((-B) / T))) _ T :=
    (((hasDerivAt_id' _).fun_pow 2).fun_mul ((hasDerivAt_const _ (-B)).fun_div (hasDerivAt_id' _) (by positivity)).exp).log (by positivity)
  rw [hder.deriv]
  field_simp
  ring

/-- The derivative of the steady-state load with respect to junction temperature, at fixed ambient temperature and barrier, is −(T² + (B − 2U)T − UB) exp(B/T)/T⁴. -/
theorem derivative_of_steady_state_load (T U B : ℝ) (hT : 0 < T) (hU : 0 < U) (hB : 0 < B) :
    deriv (fun T ↦ (T - U) * exp (B / T) / T ^ 2) T = (-(T ^ 2 + (B - 2 * U) * T - U * B)) * exp (B / T) / T ^ 4 := by
  have hder : HasDerivAt (fun T ↦ (T - U) * exp (B / T) / T ^ 2) _ T :=
    (((hasDerivAt_id' _).sub_const U).fun_mul ((hasDerivAt_const _ B).fun_div (hasDerivAt_id' _) (by positivity)).exp).fun_div ((hasDerivAt_id' _).fun_pow 2) (by positivity)
  rw [hder.deriv]
  field_simp
  ring

/-- The reciprocal of the leakage's temperature factor, exp(B/T)/T², is the temperature derivative of −exp(B/T)/B. -/
theorem antiderivative_of_reciprocal_leakage_factor (T B : ℝ) (hT : 0 < T) (hB : 0 < B) :
    deriv (fun T ↦ (-exp (B / T)) / B) T = exp (B / T) / T ^ 2 := by
  have hder : HasDerivAt (fun T ↦ (-exp (B / T)) / B) _ T :=
    ((hasDerivAt_const _ B).fun_div (hasDerivAt_id' _) (by positivity)).exp.fun_neg.div_const B
  rw [hder.deriv]
  field_simp
  ring

/-- For a barrier that falls linearly with temperature, the logarithm of the leakage's temperature factor has the temperature derivative 2/T + B/T², in which the coefficient a does not appear. -/
theorem log_derivative_of_leakage_with_linearly_falling_barrier (T B a : ℝ) (hT : 0 < T) (hB : 0 < B) (ha : 0 < a) :
    deriv (fun T ↦ log (T ^ 2 * exp ((-(B - a * T)) / T))) T = 2 / T + B / T ^ 2 := by
  have hder : HasDerivAt (fun T ↦ log (T ^ 2 * exp ((-(B - a * T)) / T))) _ T :=
    (((hasDerivAt_id' _).fun_pow 2).fun_mul ((((hasDerivAt_id' _).const_mul a).const_sub B).fun_neg.fun_div (hasDerivAt_id' _) (by positivity)).exp).log (by positivity)
  rw [hder.deriv]
  field_simp
  ring

end ThermalFeedbackOfReverseLeakageIn
